import Mathlib

/-!
# Conduction-band spike in an abrupt N-p heterojunction

An abrupt heterojunction joins a wide-gap N-type material to a narrow-gap p-type material. Each side is uniform, with fully ionized dopants, and is treated in the depletion approximation; the interface carries no sheet charge. The conduction-band edge forms a spike at the interface.

q is the elementary charge. ea and eb are the permittivities of the p side and the N side, Aa is the acceptor concentration on the p side, and Dd is the donor concentration on the N side. dE is the conduction-band edge at the interface on the N side minus that on the p side, an energy taken as positive. U is the electrostatic potential of the neutral N side minus that of the neutral p side, equal to the built-in voltage minus the forward bias. V1s and V2s are the parts of U that drop across the p-side and N-side depletion layers.
-/

open Real

namespace ConductionBandSpikeInAnAbrupt

/-- At the threshold for spike projection, where the total potential drop is (dE/q)·(1 + ea·Aa/(eb·Dd)), the band bending on the p side equals the conduction-band offset dE. -/
theorem p_side_band_bending_eq_offset_at_threshold (q ea eb Aa Dd dE : ℝ) (hq : 0 < q) (hea : 0 < ea) (heb : 0 < eb) (hAa : 0 < Aa)
    (hDd : 0 < Dd) (hdE : 0 < dE) :
    q * (dE / q * (1 + ea * Aa / (eb * Dd)) * eb * Dd / (ea * Aa + eb * Dd)) = dE := by
  field_simp
  ring

/-- The N-side band bending q·V2s minus the difference q·U − dE between the neutral p-side and N-side conduction-band edges equals dE − q·V1s, the signed height of the spike top above the neutral p-side edge. -/
theorem n_side_barrier_sub_neutral_edge_difference_eq_spike_height (q ea eb Aa Dd U dE V1s V2s : ℝ) (hq : 0 < q) (hea : 0 < ea) (heb : 0 < eb)
    (hAa : 0 < Aa) (hDd : 0 < Dd) (hU : 0 < U) (hdE : 0 < dE)
    (eV1s : V1s = U * eb * Dd / (ea * Aa + eb * Dd))
    (eV2s : V2s = U * ea * Aa / (ea * Aa + eb * Dd)) :
    q * V2s - (q * U - dE) = dE - q * V1s := by
  subst eV2s eV1s
  field_simp
  ring

end ConductionBandSpikeInAnAbrupt
